import Mathlib

/-!
# Erase saturation in a cylindrical charge-trap cell: surface fields, tunnelling current and threshold shift

A long gate-all-around charge-trap cell with channel radius r_c and inner gate radius r_g is erased at voltage vv (channel minus gate potential). E_c and E_g are the outward oxide fields at these radii; both oxides are uncharged, with permittivity ε. Tunnelling current densities are proportional to x²·exp(−b/x), with x the injecting field and b the tunnelling constant. Charge Q′ per length sits at radius r_t in a trap layer of permittivity εₙ extending from r_a to r_b, and qv = Q′/(2πε). The premises are Gauss's law, qv = r_g·E_g − r_c·E_c, and the voltage relation vv = sv·r_c·E_c + tv·r_g·E_g, where sv = ln(r_a/r_c) + (ε/εₙ)·ln(r_t/r_a) and tv = (ε/εₙ)·ln(r_b/r_t) + ln(r_g/r_b). Further, lam = sv/(sv+tv), y = r_g·E_g/(r_c·E_c) at saturation, and ΔV_T is the threshold shift relative to an uncharged layer.
-/

open Real

namespace EraseSaturationInACylindricalCharge

/-- For positive sv, tv, qv and vv, the expressions r_g·E_g = (vv + sv·qv)/(sv + tv) and r_c·E_c = (vv − tv·qv)/(sv + tv) satisfy r_g·E_g − r_c·E_c = qv. -/
theorem surface_fields_satisfy_gauss_law (sv tv qv vv : ℝ) (hsv : 0 < sv) (htv : 0 < tv) (hqv : 0 < qv) (hvv : 0 < vv) :
    (vv + sv * qv) / (sv + tv) - (vv - tv * qv) / (sv + tv) = qv := by
  field_simp
  ring

/-- For positive sv, tv, qv and vv, the expressions r_c·E_c = (vv − tv·qv)/(sv + tv) and r_g·E_g = (vv + sv·qv)/(sv + tv), weighted by sv and tv respectively, add up to the erase voltage vv. -/
theorem surface_fields_satisfy_voltage_relation (sv tv qv vv : ℝ) (hsv : 0 < sv) (htv : 0 < tv) (hqv : 0 < qv) (hvv : 0 < vv) :
    sv * (vv - tv * qv) / (sv + tv) + tv * (vv + sv * qv) / (sv + tv) = vv := by
  field_simp
  ring

/-- For positive field x and positive tunnelling constant b, the factor x²·exp(−b/x) of the current density has derivative (2x + b)·exp(−b/x) with respect to x. -/
theorem tunnelling_current_factor_deriv_field (b x : ℝ) (hb : 0 < b) (hx : 0 < x) :
    deriv (fun x ↦ x ^ 2 * exp ((-b) / x)) x = (2 * x + b) * exp ((-b) / x) := by
  have hder : HasDerivAt (fun x ↦ x ^ 2 * exp ((-b) / x)) _ x :=
    ((hasDerivAt_id' _).fun_pow 2).fun_mul ((hasDerivAt_const _ (-b)).fun_div (hasDerivAt_id' _) (by positivity)).exp
  rw [hder.deriv]
  field_simp
  ring

/-- For positive lam and y and a nonzero denominator, the expression (1 − lam)(y − 1)/(lam + (1 − lam)·y) for −ΔV_T/vv has derivative (1 − lam)/(lam + (1 − lam)·y)² with respect to y at fixed lam. -/
theorem scaled_threshold_shift_deriv_weighted_field_ratio (lam y : ℝ) (hlam : 0 < lam) (hy : 0 < y) (hne : lam + (1 - lam) * y ≠ 0)
    (hne1 : (lam + (1 - lam) * y) ^ 2 ≠ 0) :
    deriv (fun y ↦ (1 - lam) * (y - 1) / (lam + (1 - lam) * y)) y = (1 - lam) / (lam + (1 - lam) * y) ^ 2 := by
  have hder : HasDerivAt (fun y ↦ (1 - lam) * (y - 1) / (lam + (1 - lam) * y)) _ y :=
    (((hasDerivAt_id' _).sub_const 1).const_mul (1 - lam)).fun_div (((hasDerivAt_id' _).const_mul (1 - lam)).const_add lam) hne
  rw [hder.deriv]
  ring

end EraseSaturationInACylindricalCharge
